import Mathlib

/-!
# Oxide-limited blocking voltage of a planar trench bottom

A gate dielectric covers a uniformly doped n-type drift layer, depleted under blocking, without interface charge. x is the depth from the interface, w the depletion width, q the elementary charge, n the donor density and es the semiconductor's absolute permittivity. vd is the voltage across the semiconductor alone, ef the magnitude of its field at the interface, and mob the doping-independent electron mobility.

The dielectric, of absolute permittivity ε_ox, may carry a field up to E_m; avalanche begins at the semiconductor field E_c. The ratio r0 = ε_ox·E_m/(es·E_c) is below 1 when the dielectric sets the limit. g is the drift-layer thickness divided by W_c = es·E_c/(q·n), the depletion width of a thick layer at avalanche. For g < r0 the depletion layer punches through, at both limits, to a substrate whose voltage drop is neglected.
-/

open Real

namespace OxideLimitedBlockingVoltageOfA

/-- The signed depletion-layer field −q·n·(w − x)/es has derivative q·n/es with respect to the depth x, as Gauss's law requires. -/
theorem depletion_field_satisfies_gauss_law (x w q n es : ℝ) (hx : 0 < x) (hw : 0 < w) (hq : 0 < q) (hn : 0 < n) (hes : 0 < es) :
    deriv (fun x ↦ (-q) * n * (w - x) / es) x = q * n / es := by
  have hder : HasDerivAt (fun x ↦ (-q) * n * (w - x) / es) _ x :=
    (((hasDerivAt_id' _).const_sub w).const_mul ((-q) * n)).div_const es
  rw [hder.deriv]
  ring

/-- For a drift layer of thickness 2·vd/ef and donor density es·ef²/(2·q·vd), the area-specific resistance, thickness divided by conductivity, equals 4·vd²/(mob·es·ef³). -/
theorem specific_drift_resistance_from_voltage_and_interface_field (q es vd ef mob : ℝ) (hq : 0 < q) (hes : 0 < es) (hvd : 0 < vd) (hef : 0 < ef)
    (hmob : 0 < mob) :
    2 * vd / ef / (q * mob * (es * ef ^ 2 / (2 * q * vd))) = 4 * vd ^ 2 / (mob * es * ef ^ 3) := by
  field_simp
  ring

/-- The expression (2·r0 − g)/(2 − g), which is the ratio of oxide-limited to avalanche-limited semiconductor voltage for g ≤ r0 < 1, has derivative −2·(1 − r0)/(2 − g)² with respect to the scaled thickness g. -/
theorem thin_layer_voltage_ratio_derivative (r0 g : ℝ) (hr0 : 0 < r0) (hg : 0 < g) (hne : 2 - g ≠ 0) (hne1 : (2 - g) ^ 2 ≠ 0) :
    deriv (fun g ↦ (2 * r0 - g) / (2 - g)) g = (-2) * (1 - r0) / (2 - g) ^ 2 := by
  have hder : HasDerivAt (fun g ↦ (2 * r0 - g) / (2 - g)) _ g :=
    ((hasDerivAt_id' _).const_sub (2 * r0)).fun_div ((hasDerivAt_id' _).const_sub 2) hne
  rw [hder.deriv]
  ring

/-- In units of E_c·W_c, the oxide-limited semiconductor voltage r0²/2 of a thick layer minus the corresponding expression r0·g − g²/2 for a punched-through layer equals (r0 − g)²/2. -/
theorem thick_minus_thin_layer_oxide_limited_voltage (r0 g : ℝ) (hr0 : 0 < r0) (hg : 0 < g) :
    r0 ^ 2 / 2 - (r0 * g - g ^ 2 / 2) = (r0 - g) ^ 2 / 2 := by
  ring

end OxideLimitedBlockingVoltageOfA
